import Mathlib

/-!
# Ligand exchange on a surface with by-product adsorption

A gaseous metal precursor MLₙ exchanges one ligand with a surface hydroxyl group and releases the by-product HL. The sites are equivalent and independent, and both gases are ideal, with partial pressures p_M and p_HL held fixed by reservoirs. Each site is a free hydroxyl group, an exchanged group, or a hydroxyl group that binds an intact HL molecule. Relative to a free hydroxyl site, an exchanged site has the statistical weight x = K·p_M/p_HL, where K is the equilibrium constant of the exchange. A site with bound HL has the weight v = B·p_HL, where B is a binding constant independent of pressure. The factor sc multiplies both partial pressures at fixed temperature, which leaves x unchanged and turns v into sc·v.
-/

open Real

namespace LigandExchangeOnASurfaceWith

/-- For the single-site partition function 1 + x + v, x times the derivative of its logarithm with respect to x at fixed v equals the exchanged fraction x/(1 + x + v). -/
theorem exchanged_fraction_from_log_site_partition_function (x v : ℝ) (hx : 0 < x) (hv : 0 < v) :
    x * deriv (fun x ↦ log (1 + x + v)) x = x / (1 + x + v) := by
  have hder : HasDerivAt (fun x ↦ log (1 + x + v)) _ x :=
    (((hasDerivAt_id' _).const_add 1).add_const v).log (by positivity)
  rw [hder.deriv]
  ring

/-- The derivative of the exchanged fraction x/(1 + x + sc·v) with respect to the common pressure factor sc, at fixed x and v, is −x·v/(1 + x + sc·v)². -/
theorem deriv_exchanged_fraction_wrt_common_pressure_factor (x v sc : ℝ) (hx : 0 < x) (hv : 0 < v) (hsc : 0 < sc) :
    deriv (fun sc ↦ x / (1 + x + sc * v)) sc = (-x) * v / (1 + x + sc * v) ^ 2 := by
  have hder : HasDerivAt (fun sc ↦ x / (1 + x + sc * v)) _ sc :=
    (hasDerivAt_const _ x).fun_div (((hasDerivAt_id' _).mul_const v).const_add (1 + x)) (by positivity)
  rw [hder.deriv]
  ring

end LigandExchangeOnASurfaceWith
